import Mathlib

/-!
# Vacancies in a one-sublattice model of fcc nickel

Crystalline fcc Ni is modelled as one sublattice whose sites are either occupied by Ni or vacant, with ideal mixing entropy and an interaction term. The site fraction of vacancies is y. Gm is the Gibbs energy per mole of sites, and Phi is the Gibbs energy per mole of Ni atoms. GA and GV are the molar Gibbs energies that the model assigns to sites filled with Ni and to empty sites, Ls is the interaction parameter, and RTs is the gas constant times the temperature. None of these four depends on y.

In units of RTs, gv = GV/RTs and lam = Ls/RTs. The chemical potential of vacancies divided by RTs is then gv + ln y + lam·(1 − y)², which is zero at equilibrium. The symbol h stands for ln y + (1 − y)/(2y).
-/

open Real

namespace VacanciesInAOneSublatticeModel

/-- Dividing the Gibbs energy per mole of sites by the site fraction of Ni, 1 − y, gives the stated expression for the Gibbs energy per mole of atoms. -/
theorem gibbs_energy_per_mole_of_atoms (y GA GV Ls RTs Gm Phi : ℝ) (hy : 0 < y) (hGA : 0 < GA) (hGV : 0 < GV) (hLs : 0 < Ls)
    (hRTs : 0 < RTs) (hne : 1 - y ≠ 0)
    (eGm : Gm = (1 - y) * GA + y * GV + RTs * (y * log y + (1 - y) * log (1 - y)) + y * (1 - y) * Ls)
    (ePhi : Phi = GA + y * GV / (1 - y) + RTs * (y * log y / (1 - y) + log (1 - y)) + y * Ls) :
    Gm / (1 - y) = Phi := by
  subst ePhi eGm
  field_simp

/-- The derivative of the reduced vacancy chemical potential gv + ln y + lam·(1 − y)² with respect to y is (1 − 2·lam·y·(1 − y))/y. -/
theorem deriv_reduced_vacancy_potential (y gv lam : ℝ) (hy : 0 < y) (hgv : 0 < gv) (hlam : 0 < lam) :
    deriv (fun y ↦ gv + log y + lam * (1 - y) ^ 2) y = (1 - 2 * lam * y * (1 - y)) / y := by
  have hder : HasDerivAt (fun y ↦ gv + log y + lam * (1 - y) ^ 2) _ y :=
    (((hasDerivAt_id' _).log (by positivity)).const_add gv).fun_add ((((hasDerivAt_id' _).const_sub 1).fun_pow 2).const_mul lam)
  rw [hder.deriv]
  field_simp
  ring

/-- With the reduced interaction parameter equal to 1/(2y(1 − y)), the value for which the slope of the reduced vacancy chemical potential vanishes at y, this potential equals gv + h. -/
theorem reduced_vacancy_potential_at_stationary_point (y gv h : ℝ) (hy : 0 < y) (hgv : 0 < gv) (hne : 2 * y * (1 - y) ≠ 0)
    (eh : h = log y + (1 - y) / (2 * y)) :
    gv + log y + 1 / (2 * y * (1 - y)) * (1 - y) ^ 2 = gv + h := by
  subst eh
  field_simp
  ring

/-- The derivative of ln y + (1 − y)/(2y), the reduced vacancy chemical potential at a stationary point less gv, with respect to y is (2y − 1)/(2y²). -/
theorem deriv_stationary_potential_without_gv (y : ℝ) (hy : 0 < y) :
    deriv (fun y ↦ log y + (1 - y) / (2 * y)) y = (2 * y - 1) / (2 * y ^ 2) := by
  have hder : HasDerivAt (fun y ↦ log y + (1 - y) / (2 * y)) _ y :=
    ((hasDerivAt_id' _).log (by positivity)).fun_add (((hasDerivAt_id' _).const_sub 1).fun_div ((hasDerivAt_id' _).const_mul 2) (by positivity))
  rw [hder.deriv]
  field_simp
  ring

end VacanciesInAOneSublatticeModel
